import Mathlib

/-!
# Quasiparticle corrections to Schottky barriers and the gap sum rule

A metal contacts an undoped semiconductor at zero temperature. kF, kv, kc are the Kohn–Sham Fermi level, valence edge and conduction edge, each measured from its own crystal's mean electrostatic potential; yF, yv, yc are their upward self-energy shifts. yV is the potential line-up: an electron's mean electrostatic energy in the semiconductor minus that in the metal. The electron barrier is the conduction edge minus the Fermi level in the contact; the hole barrier is the Fermi level minus the valence edge.

Interface states, rigidly shifted by y0, are taken to change the line-up from its Kohn–Sham value by δV = yeta/(1 + yeta)·(yF − y0). Here yeta = e²Nₛd/(Kε₀), with elementary charge e, vacuum permittivity ε₀, state density Nₛ per area and energy, and a double layer of thickness d and relative permittivity K. The theorems take all their variables to be positive.
-/

open Real

namespace QuasiparticleCorrectionsToSchottkyBarriersAnd

/-- The electron barrier and the hole barrier, formed from the shifted levels, add up to the Kohn–Sham gap kc − kv plus yc − yv. The metal's Fermi level, its shift and the line-up cancel in the sum. -/
theorem barriers_sum_to_quasiparticle_gap (yF yv yc kF kv kc yV : ℝ) (hyF : 0 < yF) (hyv : 0 < yv) (hyc : 0 < yc) (hkF : 0 < kF)
    (hkv : 0 < kv) (hkc : 0 < kc) (hyV : 0 < yV) :
    kc + yc + yV - (kF + yF) + (kF + yF - (kv + yv + yV)) = kc - kv + yc - yv := by
  ring

/-- With the line-up change δV caused by the interface states, the correction yc − yF + δV to the Kohn–Sham electron barrier equals yc − (yF + yeta·y0)/(1 + yeta). -/
theorem electron_barrier_correction_with_interface_states (yF yc y0 yeta : ℝ) (hyF : 0 < yF) (hyc : 0 < yc) (hy0 : 0 < y0) (hyeta : 0 < yeta) :
    yc - yF + yeta / (1 + yeta) * (yF - y0) = yc - (yF + yeta * y0) / (1 + yeta) := by
  field_simp
  ring

/-- With the line-up change δV caused by the interface states, the correction yF − yv − δV to the Kohn–Sham hole barrier equals −yv + (yF + yeta·y0)/(1 + yeta). -/
theorem hole_barrier_correction_with_interface_states (yF yv y0 yeta : ℝ) (hyF : 0 < yF) (hyv : 0 < yv) (hy0 : 0 < y0) (hyeta : 0 < yeta) :
    yF - yv - yeta / (1 + yeta) * (yF - y0) = (-yv) + (yF + yeta * y0) / (1 + yeta) := by
  field_simp
  ring

end QuasiparticleCorrectionsToSchottkyBarriersAnd
